import Mathlib

/-!
# Pauli blocking in incoherent X-ray scattering by an electron gas and a Thomas-Fermi atom

X-rays with scattering vector of length q scatter from a non-interacting electron gas with Fermi wave number k_F; x = q/k_F. For 0 < x < 2, the exclusion principle blocks transitions of the electrons in the lens shared by two Fermi spheres whose centres are q apart. The lens consists of two caps of height d = k_F(1 − x/2), so the blocked fraction of the sphere is d²(3k_F − d)/(2k_F³).

The Heisenberg-Bewilogua atom applies this result locally to a neutral Thomas-Fermi atom of atomic number Z. There g is the local Fermi wave number divided by k₀ = 2[4/(3π)]^(1/3) Z^(2/3)/a₀, with a₀ the Bohr radius, and w = q/(2k₀). The local electron density is proportional to g³, the local value of x is 2w/g, and blocking acts where g > w. The theorems are algebraic steps of this calculation.
-/

open Real

namespace PauliBlockingInIncoherentXRay

/-- For x > 0, the two-cap expression d²(3k_F − d)/(2k_F³), written with d/k_F = 1 − x/2, equals (1 − x/2)²(1 + x/4). -/
theorem two_cap_fraction_factored (x : ℝ) (hx : 0 < x) :
    (1 - x / 2) ^ 2 * (3 - (1 - x / 2)) / 2 = (1 - x / 2) ^ 2 * (1 + x / 4) := by
  ring

/-- For x > 0, the expression (1 − x/2)²(1 + x/4) for the blocked fraction expands to 1 − 3x/4 + x³/16. -/
theorem blocked_fraction_expanded (x : ℝ) (hx : 0 < x) :
    (1 - x / 2) ^ 2 * (1 + x / 4) = 1 - 3 * x / 4 + x ^ 3 / 16 := by
  ring

/-- For positive g and w, the density factor g³ times the blocked-fraction polynomial 1 − 3x/4 + x³/16, taken at the local value x = 2w/g, equals (g − w)²(g + w/2). -/
theorem density_weighted_blocked_fraction_factored (g w : ℝ) (hg : 0 < g) (hw : 0 < w) :
    g ^ 3 * (1 - 3 * (2 * w / g) / 4 + (2 * w / g) ^ 3 / 16) = (g - w) ^ 2 * (g + w / 2) := by
  field_simp
  ring

end PauliBlockingInIncoherentXRay
